import Mathlib

/-!
# Spin-flip anisotropy and the magnetic dipole term in a d metal

A ferromagnetic d metal has one atom per cell, a full majority d shell and minority holes. Spin-orbit coupling ξ l·s acts to second order, and every spin-flip excitation costs the same energy ΔEex. The axis ζ points along the majority spin, and angular momenta are in units of ħ.

Per atom, n is the number of minority holes and q is the sum of ⟨lζ²⟩ over these holes. Tq is the ζ component of the magnetic dipole term, the sum of ⟨s − 3r̂(r̂·s)⟩ over occupied d states, with r̂ the unit position vector from the nucleus. Wq is the sum of ⟨(lζsζ)²⟩ over the same states. The relations Tq = (q − 2n)/7 and Wq = (20 − q)/4 are premises. The spin-flip energy in units of ξ²/ΔEex is −(6n − q)/4.
-/

open Real

namespace SpinFlipAnisotropyAndTheMagnetic

/-- The spin-flip energy per atom, in units of ξ²/ΔEex, equals 7/4 of the magnetic dipole term Tq minus the number n of minority holes. -/
theorem spin_flip_energy_eq_dipole_term_sub_holes (q n Tq : ℝ) (hq : 0 < q) (hn : 0 < n) (eTq : Tq = (q - 2 * n) / 7) :
    (-(6 * n - q)) / 4 = 7 / 4 * Tq - n := by
  subst eTq
  ring

/-- 21/8 of the magnetic dipole term Tq plus half of the sum Wq of ⟨(lζsζ)²⟩ equals 7/4 of Tq plus an offset 5/2 − n/4, which depends only on the number of minority holes. -/
theorem dipole_and_squared_spin_orbit_terms_eq_dipole_term_add_offset (q n Tq Wq : ℝ) (hq : 0 < q) (hn : 0 < n) (eTq : Tq = (q - 2 * n) / 7)
    (eWq : Wq = (20 - q) / 4) :
    21 / 8 * Tq + Wq / 2 = 7 / 4 * Tq + 5 / 2 - n / 4 := by
  subst eWq eTq
  ring

end SpinFlipAnisotropyAndTheMagnetic
